import Mathlib

/-!
# Step rescaling in the linear method of wave function optimisation

The linear method optimises a real, normalised wave function Ψ₀ by minimising the energy of Ψ_lin = Ψ₀ + ΣᵢdqᵢΨᵢ. The Ψᵢ are its parameter derivatives, orthogonal to Ψ₀, with overlap matrix S. A parameter-dependent normalisation adds multiples of Ψ₀ to the Ψᵢ. Requiring these new derivatives to be orthogonal to ξΨ₀ + (1−ξ)Ψ_lin/‖Ψ_lin‖, with 0≤ξ≤1, gives the parameter step dp = dq/D, with divisor

D = 1 + (1−ξ)Q/(1−ξ+ξ√(1+Q)).

Here Q = dqᵀS·dq, so ‖Ψ_lin‖ = √(1+Q). The angle Θ between Ψ₀ and Ψ_lin satisfies Q = tan²Θ, and the step length √(dpᵀS·dp) is

ℓ = sinΘ·(ξ+(1−ξ)cosΘ)/(1−ξ+ξcosΘ).

The theorems take these expressions for D and ℓ as given. In them, xi is ξ, Qs is Q, Dx is D, and th is Θ in radians.
-/

open Real

namespace StepRescalingInTheLinearMethod

/-- For Q > 0 and ξ > 0, the step divisor can be written as D = r(ξ + (1−ξ)r)/(1−ξ+ξr), where r = √(1+Q) is the norm of Ψ_lin and the denominator is assumed nonzero. -/
theorem step_divisor_in_terms_of_norm (Qs xi Dx : ℝ) (hQs : 0 < Qs) (hxi : 0 < xi) (hne : 1 - xi + xi * √(1 + Qs) ≠ 0)
    (eDx : Dx = 1 + (1 - xi) * Qs / (1 - xi + xi * √(1 + Qs))) :
    Dx = √(1 + Qs) * (xi + (1 - xi) * √(1 + Qs)) / (1 - xi + xi * √(1 + Qs)) := by
  subst eDx
  grind

/-- For ξ = 1 the step divisor is 1, so the step dq is not rescaled. -/
theorem step_divisor_at_xi_one (Qs : ℝ) (hQs : 0 < Qs) (hne : 1 - 1 + 1 * √(1 + Qs) ≠ 0) :
    1 + (1 - 1) * Qs / (1 - 1 + 1 * √(1 + Qs)) = 1 := by
  ring

/-- For ξ = 1/2 the step divisor is √(1+Q), the norm of Ψ_lin. -/
theorem step_divisor_at_xi_half (Qs : ℝ) (hQs : 0 < Qs) (hne : 1 - 1 / 2 + 1 / 2 * √(1 + Qs) ≠ 0) :
    1 + (1 - 1 / 2) * Qs / (1 - 1 / 2 + 1 / 2 * √(1 + Qs)) = √(1 + Qs) := by
  grind

/-- For ξ = 0 the step divisor is 1 + Q, the squared norm of Ψ_lin. -/
theorem step_divisor_at_xi_zero (Qs : ℝ) (hQs : 0 < Qs) (hne : 1 - 0 + 0 * √(1 + Qs) ≠ 0) :
    1 + (1 - 0) * Qs / (1 - 0 + 0 * √(1 + Qs)) = 1 + Qs := by
  ring

/-- At fixed Q > 0 and for ξ > 0, the derivative of the step divisor with respect to ξ is −rQ/(1−ξ+ξr)², where r = √(1+Q) and the denominator is assumed nonzero. -/
theorem step_divisor_derivative_in_xi (Qs xi : ℝ) (hQs : 0 < Qs) (hxi : 0 < xi) (hne : 1 - xi + xi * √(1 + Qs) ≠ 0)
    (hne1 : (1 - xi + xi * √(1 + Qs)) ^ 2 ≠ 0) :
    deriv (fun xi ↦ 1 + (1 - xi) * Qs / (1 - xi + xi * √(1 + Qs))) xi = (-√(1 + Qs)) * Qs / (1 - xi + xi * √(1 + Qs)) ^ 2 := by
  have hder : HasDerivAt (fun xi ↦ 1 + (1 - xi) * Qs / (1 - xi + xi * √(1 + Qs))) _ xi :=
    ((((hasDerivAt_id' _).const_sub 1).mul_const Qs).fun_div (((hasDerivAt_id' _).const_sub 1).fun_add ((hasDerivAt_id' _).mul_const (√(1 + Qs)))) hne).const_add 1
  rw [hder.deriv]
  ring

/-- For ξ = 1/2 the step length is sin Θ. -/
theorem step_length_at_xi_half (th : ℝ) (hth : 0 < th) (hne : 1 - 1 / 2 + 1 / 2 * cos th ≠ 0) :
    sin th * (1 / 2 + (1 - 1 / 2) * cos th) / (1 - 1 / 2 + 1 / 2 * cos th) = sin th := by
  grind

/-- For ξ = 0 the step length is sin Θ cos Θ. -/
theorem step_length_at_xi_zero (th : ℝ) (hth : 0 < th) (hne : 1 - 0 + 0 * cos th ≠ 0) :
    sin th * (0 + (1 - 0) * cos th) / (1 - 0 + 0 * cos th) = sin th * cos th := by
  ring

/-- At fixed ξ > 0, the derivative of the step length with respect to Θ at Θ = 0 is 1. -/
theorem step_length_has_unit_slope_at_zero_angle (xi : ℝ) (hxi : 0 < xi) (hne : 1 - xi + xi * cos 0 ≠ 0) :
    deriv (fun th ↦ sin th * (xi + (1 - xi) * cos th) / (1 - xi + xi * cos th)) 0 = 1 := by
  have hder : HasDerivAt (fun th ↦ sin th * (xi + (1 - xi) * cos th) / (1 - xi + xi * cos th)) _ 0 :=
    ((hasDerivAt_id' _).sin.fun_mul (((hasDerivAt_id' _).cos.const_mul (1 - xi)).const_add xi)).fun_div (((hasDerivAt_id' _).cos.const_mul xi).const_add (1 - xi)) (by positivity)
  rw [hder.deriv]
  norm_num

/-- For ξ = 2/3 the step length is sin Θ (2 + cos Θ)/(1 + 2 cos Θ). -/
theorem step_length_at_xi_two_thirds (th : ℝ) (hth : 0 < th) (hne : 1 - 2 / 3 + 2 / 3 * cos th ≠ 0)
    (hne1 : 1 + 2 * cos th ≠ 0) :
    sin th * (2 / 3 + (1 - 2 / 3) * cos th) / (1 - 2 / 3 + 2 / 3 * cos th) = sin th * (2 + cos th) / (1 + 2 * cos th) := by
  grind

end StepRescalingInTheLinearMethod
